import Mathlib

/-!
# Sensitivity of V-groove closure to the etch rates

A long trench with vertical, passivated walls is etched at constant rates. From both floor corners, facets inclined by the angle th to the floor spread inwards until they meet and the flat floor has closed to a V. The normal etch rate of the floor is u, that of the facets is v. Closure requires 0 < th < π/2 and v < u cos th. The closure time divided by the initial floor width is tcs = sin th / (2 (u cos th − v)). The theorems assume this formula, positive th, u and v, u cos th ≠ v and tcs ≠ 0. A logarithmic sensitivity is the derivative of tcs with respect to one rate, the other rate and th being fixed, multiplied by that rate and divided by tcs.
-/

open Real

namespace SensitivityOfVGrooveClosureTo

/-- The logarithmic sensitivity of the closure time per floor width to the facet rate v is v / (u cos th − v). -/
theorem closure_time_log_sensitivity_to_facet_rate (th u v tcs : ℝ) (hth : 0 < th) (hu : 0 < u) (hv : 0 < v)
    (hne : 2 * (u * cos th - v) ≠ 0) (hne1 : tcs ≠ 0) (hne2 : u * cos th - v ≠ 0)
    (etcs : tcs = sin th / (2 * (u * cos th - v))) :
    v * deriv (fun v ↦ sin th / (2 * (u * cos th - v))) v / tcs = v / (u * cos th - v) := by
  subst etcs
  have hder : HasDerivAt (fun v ↦ sin th / (2 * (u * cos th - v))) _ v :=
    (hasDerivAt_const _ (sin th)).fun_div (((hasDerivAt_id' _).const_sub (u * cos th)).const_mul 2) hne
  rw [hder.deriv]
  grind

/-- The logarithmic sensitivity of the closure time per floor width to the floor rate u is −u cos th / (u cos th − v). -/
theorem closure_time_log_sensitivity_to_floor_rate (th u v tcs : ℝ) (hth : 0 < th) (hu : 0 < u) (hv : 0 < v)
    (hne : 2 * (u * cos th - v) ≠ 0) (hne1 : tcs ≠ 0) (hne2 : u * cos th - v ≠ 0)
    (etcs : tcs = sin th / (2 * (u * cos th - v))) :
    u * deriv (fun u ↦ sin th / (2 * (u * cos th - v))) u / tcs = (-u) * cos th / (u * cos th - v) := by
  subst etcs
  have hder : HasDerivAt (fun u ↦ sin th / (2 * (u * cos th - v))) _ u :=
    (hasDerivAt_const _ (sin th)).fun_div ((((hasDerivAt_id' _).mul_const (cos th)).sub_const v).const_mul 2) hne
  rw [hder.deriv]
  grind

end SensitivityOfVGrooveClosureTo
